import Mathlib

/-!
# Chlorine coverage of Si(100) with and without supply

Chlorine atoms strike a Si(100) surface, and silicon leaves as SiCl₂. The coverage is the fraction of adsorption sites occupied by Cl, at most one atom per site. Atoms stick only on bare sites. The adsorbed atoms are distributed at random, and pairs of them leave in SiCl₂, the only loss of chlorine. The number of sites per unit area stays constant.

At coverage θ, the model sets the rate of change of the coverage to w(1 − θ) − 2·kk·θ². Here w is the sticking probability on a bare site times the atom flux, divided by the number of sites per unit area, and kk is the desorption constant. The symbols y and z are two values of the coverage. For a supply shut off at time zero, u is the coverage at that moment, t the time since then, and qd the coverage at time t, given by u/(1 + 2·kk·u·t).
-/

open Real

namespace ChlorineCoverageOfSiWithAnd

/-- The rate of change of the coverage at y minus that at z equals −(w + 2·kk·(y + z)) times the coverage difference y − z. -/
theorem coverage_rate_difference_eq_neg_factor_mul_coverage_difference (y z w kk : ℝ) (hy : 0 < y) (hz : 0 < z) (hw : 0 < w) (hkk : 0 < kk) :
    w * (1 - y) - 2 * kk * y ^ 2 - (w * (1 - z) - 2 * kk * z ^ 2) = (-(w + 2 * kk * (y + z))) * (y - z) := by
  ring

/-- The time derivative of the coverage u/(1 + 2·kk·u·t) after shut-off is −2·kk times the square of the coverage at that time. -/
theorem deriv_coverage_after_shutoff_eq_pair_desorption_loss (kk t u qd : ℝ) (hkk : 0 < kk) (ht : 0 < t) (hu : 0 < u)
    (eqd : qd = u / (1 + 2 * kk * u * t)) :
    deriv (fun t ↦ u / (1 + 2 * kk * u * t)) t = (-2) * kk * qd ^ 2 := by
  subst eqd
  have hder : HasDerivAt (fun t ↦ u / (1 + 2 * kk * u * t)) _ t :=
    (hasDerivAt_const _ u).fun_div (((hasDerivAt_id' _).const_mul (2 * kk * u)).const_add 1) (by positivity)
  rw [hder.deriv]
  field_simp
  ring

end ChlorineCoverageOfSiWithAnd
